import Mathlib

/-!
# Corrections to the Thomas–Fermi energy of an atom: the Coulomb shell sum and the ratio 2/9

Consider a neutral, nonrelativistic atom of nuclear charge Z, in hartree units. Ω sums ε−μ over spin orbitals with energy ε below the chemical potential μ; Ω₀ is its phase-space approximation.

For the Coulomb potential −Z/r, M > 0 is defined by μ = −Z²/(2M²). Kc is the number of filled shells, treated as a real variable, and s = Kc+1/2−M. The premises are Ω/Z² = −Kc + Kc(Kc+1)(2Kc+1)/(6M²) and Ω₀/Z² = −2M/3.

For an electron with Thomas–Fermi potential energy V, p = √(2(μ−V)) is the local Fermi momentum. Taken as given are the electron density n = p³/(3π²), Poisson's equation ∇²V = −4πn away from the nucleus, the integrand p∇²V/(24π²) of the ħ² correction to the energy, and the Dirac exchange energy density −p⁴/(4π³).
-/

open Real

namespace CorrectionsToTheThomasFermiEnergy

/-- For the Coulomb potential, with M > 0 and Kc = M + s − 1/2, the shell sum minus its phase-space approximation, (Ω − Ω₀)/Z², equals 1/2 + (s² − 1/12)/M + s(s² − 1/4)/(3M²). -/
theorem coulomb_shell_sum_minus_phase_space_term (M s Kc : ℝ) (hM : 0 < M) (eKc : Kc = M + s - 1 / 2) :
    (-Kc) + Kc * (Kc + 1) * (2 * Kc + 1) / (6 * M ^ 2) + 2 * M / 3 = 1 / 2 + (s ^ 2 - 1 / 12) / M + s * (s ^ 2 - 1 / 4) / (3 * M ^ 2) := by
  subst eKc
  field_simp
  ring

/-- For p > 0, the integrand p∇²V/(24π²) of the ħ² correction, with ∇²V = −4πp³/(3π²) inserted, equals 2/9 of the Dirac exchange energy density −p⁴/(4π³). -/
theorem quantum_correction_integrand_eq_two_ninths_exchange (p : ℝ) (hp : 0 < p) :
    p * ((-4) * π * p ^ 3 / (3 * π ^ 2)) / (24 * π ^ 2) = 2 / 9 * ((-p ^ 4) / (4 * π ^ 3)) := by
  field_simp
  ring

end CorrectionsToTheThomasFermiEnergy
